import Mathlib

/-!
# Reduced double-layer and van der Waals energy of a sphere above a wafer

A spherical abrasive particle of radius R lies at a gap h above a flat wafer, in a liquid of monovalent ions with screening length 1/κ. The two surface potentials have the same sign. Weakly overlapping double layers and nonretarded van der Waals attraction give, in the Derjaguin approximation, the energy U = R[Z·exp(−κh) − A/(6h)], which is taken as the model at every gap. Here A > 0 is the Hamaker constant and Z > 0 is the double-layer force constant. In the theorems, x = κh is the reduced gap and lm = Aκ/(6Z) is the reduced screening, so the reduced energy U/(RZ) is u(x) = exp(−x) − lm/x. Its stationary points satisfy lm = x²·exp(−x).
-/

open Real

namespace ReducedDoubleLayerAndVanDer

/-- For positive x and lm, the derivative of the reduced energy exp(−x) − lm/x with respect to the reduced gap x is (lm − x²·exp(−x))/x². -/
theorem slope_of_reduced_energy (x lm : ℝ) (hx : 0 < x) (hlm : 0 < lm) :
    deriv (fun x ↦ exp (-x) - lm / x) x = (lm - x ^ 2 * exp (-x)) / x ^ 2 := by
  have hder : HasDerivAt (fun x ↦ exp (-x) - lm / x) _ x :=
    (hasDerivAt_id' _).fun_neg.exp.fun_sub ((hasDerivAt_const _ lm).fun_div (hasDerivAt_id' _) (by positivity))
  rw [hder.deriv]
  field_simp
  ring

/-- At a reduced gap x > 0, the reduced energy with lm replaced by x²·exp(−x), as at a stationary point, equals (1 − x)·exp(−x). -/
theorem reduced_energy_at_stationary_point (x : ℝ) (hx : 0 < x) :
    exp (-x) - x ^ 2 * exp (-x) / x = (1 - x) * exp (-x) := by
  field_simp

end ReducedDoubleLayerAndVanDer
